import Mathlib

/-!
# Hard rods on a line: mean gap, compressibility and pressure

Classical hard rods of length sig (σ) lie on a line in equilibrium at temperature T under a compressing force p, the pressure. The symbol th is the thermal energy kT, s = p/kT, and lam is the thermal wavelength Λ. At fixed pressure the gaps between neighbouring centres are independent, each with partition function Ω = exp(−sσ)/s and mean a = −∂ln Ω/∂s. The number density rho (ρ) is 1/a, and y = a − σ = 1/s is the mean free space between neighbouring rods. The theorems start from the following expressions: this Ω, the equation of state p = ρkT/(1 − ρσ), and the Helmholtz free energy per particle in the thermodynamic limit, f = kT(ln Λ − ln Ω − sa). The isothermal compressibility κ_T satisfies ρkTκ_T = kT/(∂p/∂ρ). All derivatives are taken at fixed temperature.
-/

open Real

namespace HardRodsOnALineMean

/-- For hard rods, with Ω = exp(−sσ)/s, the mean gap −∂ln Ω/∂s equals σ + 1/s. -/
theorem hard_rod_mean_gap (s sig : ℝ) (hs : 0 < s) (hsig : 0 < sig) :
    -deriv (fun s ↦ log (exp ((-s) * sig) / s)) s = sig + 1 / s := by
  have hder : HasDerivAt (fun s ↦ log (exp ((-s) * sig) / s)) _ s :=
    (((hasDerivAt_id' _).fun_neg.mul_const sig).exp.fun_div (hasDerivAt_id' _) (by positivity)).log (by positivity)
  rw [hder.deriv]
  field_simp
  ring

/-- For the equation of state p = ρkT/(1 − ρσ), with 1 − ρσ and ∂p/∂ρ nonzero, the compressibility relative to its ideal-gas value, kT/(∂p/∂ρ), equals (1 − ρσ)². -/
theorem hard_rod_reduced_compressibility (sig th rho : ℝ) (hsig : 0 < sig) (hth : 0 < th) (hrho : 0 < rho)
    (hne : deriv (fun rho ↦ rho * th / (1 - rho * sig)) rho ≠ 0) (hne1 : 1 - rho * sig ≠ 0) :
    th / deriv (fun rho ↦ rho * th / (1 - rho * sig)) rho = (1 - rho * sig) ^ 2 := by
  have hder : HasDerivAt (fun rho ↦ rho * th / (1 - rho * sig)) _ rho :=
    ((hasDerivAt_id' _).mul_const th).fun_div (((hasDerivAt_id' _).mul_const sig).const_sub 1) hne1
  rw [hder.deriv]
  field_simp
  ring

/-- With the free energy per particle written in terms of the mean free space y as f = kT[ln Λ − ln(y·exp(−σ/y)) − (σ + y)/y], the pressure −∂f/∂y equals kT/y. -/
theorem hard_rod_pressure_from_free_energy (sig th lam y : ℝ) (hsig : 0 < sig) (hth : 0 < th) (hlam : 0 < lam) (hy : 0 < y) :
    -deriv (fun y ↦ th * (log lam - log (exp ((-sig) / y) * y) - (sig + y) / y)) y = th / y := by
  have hder : HasDerivAt (fun y ↦ th * (log lam - log (exp ((-sig) / y) * y) - (sig + y) / y)) _ y :=
    ((((((hasDerivAt_const _ (-sig)).fun_div (hasDerivAt_id' _) (by positivity)).exp.fun_mul (hasDerivAt_id' _)).log (by positivity)).const_sub (log lam)).fun_sub (((hasDerivAt_id' _).const_add sig).fun_div (hasDerivAt_id' _) (by positivity))).const_mul th
  rw [hder.deriv]
  field_simp
  ring

end HardRodsOnALineMean
